import Mathlib

/-!
# Recovery of a flushed airlock: well-mixed decay and a two-zone model

An airlock of volume V is flushed by a constant flow Q; particles leave only through the exhaust. x = Qt/V counts air changes. A constant source adds concentration G, giving the well-mixed background ci (supply concentration plus G). dd and ee are the initial and target concentrations minus ci.

For incomplete mixing, a uniform sheltered zone (volume fraction f) exchanges a flow q with a uniform swept zone carrying supply and exhaust; ep = Q/q, and gg is G times the sheltered share of the source.

Two results are taken as given. Modes exp(−μx) have rates that are roots of P(μ) = ep·f·(1−f)·μ²−(1+ep·f)·μ+1. The first-order correction in ep to the well-mixed time for reaching the target is (V/q)·b(θ), where b(θ) = f²·ln(dd/ee)+f·(θ−f)+gg·(θ/ee−f/dd), with θ = 0 at the exhaust and θ = 1 in the sheltered zone.
-/

open Real

namespace RecoveryOfAFlushedAirlockWell

/-- For x > 0, the concentration C(x) = ci + dd·exp(−x) satisfies the well-mixed particle balance dC/dx = ci − C. -/
theorem exponential_relaxation_solves_well_mixed_balance (x dd ci : ℝ) (hx : 0 < x) (hdd : 0 < dd) (hci : 0 < ci) :
    deriv (fun x ↦ ci + dd * exp (-x)) x = ci - (ci + dd * exp (-x)) := by
  have hder : HasDerivAt (fun x ↦ ci + dd * exp (-x)) _ x :=
    ((hasDerivAt_id' _).fun_neg.exp.const_mul dd).const_add ci
  rw [hder.deriv]
  ring

/-- At μ = 1, which corresponds to the air change rate Q/V, the decay-rate polynomial P has the value −ep·f². -/
theorem decay_polynomial_at_air_change_rate (ep f : ℝ) (hep : 0 < ep) (hf : 0 < f) :
    ep * f * (1 - f) * 1 ^ 2 - (1 + ep * f) * 1 + 1 = (-ep) * f ^ 2 := by
  ring

/-- At μ = 1/(ep·f), which corresponds to the exchange rate q/(fV) of the sheltered zone, the decay-rate polynomial P has the value −1/ep. -/
theorem decay_polynomial_at_sheltered_exchange_rate (ep f : ℝ) (hep : 0 < ep) (hf : 0 < f) :
    ep * f * (1 - f) * (1 / (ep * f)) ^ 2 - (1 + ep * f) * (1 / (ep * f)) + 1 = (-1) / ep := by
  field_simp
  ring

/-- In units of V/q, the first-order correction to the recovery time in the sheltered zone exceeds that at the exhaust by b(1) − b(0) = f + gg/ee. -/
theorem first_order_delay_of_sheltered_zone_behind_exhaust (dd ee gg f : ℝ) (hdd : 0 < dd) (hee : 0 < ee) (hgg : 0 < gg) (hf : 0 < f) :
    f ^ 2 * log (dd / ee) + f * (1 - f) + gg * (1 / ee - f / dd) - (f ^ 2 * log (dd / ee) + f * (0 - f) + gg * (0 / ee - f / dd)) = f + gg / ee := by
  ring

end RecoveryOfAFlushedAirlockWell
